import Mathlib

/-!
# Precursor coverage of hafnia with amine blocking

A hafnium amide precursor and dimethylamine compete irreversibly for the same sites on hafnia, all vacant at the start of a pulse. The ratio of the amine's capture rate per vacant site to the precursor's is q = k_b p_b/(k_p p_p), with rate constants k and partial pressures p. At constant q the precursor coverage, as a fraction of all sites, saturates at 1/(1 + q).

In the first theorem both pressures decay exponentially with the same time constant, so q stays fixed. Here x is the time since the start of the pulse divided by that time constant, and u is the total dimensionless exposure, k_p times the integral of p_p over all time. The exposure reached at x is u(1 − e⁻ˣ). In the second theorem, q1 and q2 are the values of q at the reactor's inlet and outlet.
-/

open Real

namespace PrecursorCoverageOfHafniaWithAmine

/-- The derivative of the precursor coverage with respect to x equals the exposure rate u e⁻ˣ times the vacant fraction exp(−(1 + q) u (1 − e⁻ˣ)). -/
theorem coverage_rate_under_exponentially_decaying_pressures (x u q : ℝ) (hx : 0 < x) (hu : 0 < u) (hq : 0 < q) :
    deriv (fun x ↦ (1 - exp ((-(1 + q)) * u * (1 - exp (-x)))) / (1 + q)) x = u * exp (-x) * exp ((-(1 + q)) * u * (1 - exp (-x))) := by
  have hder : HasDerivAt (fun x ↦ (1 - exp ((-(1 + q)) * u * (1 - exp (-x)))) / (1 + q)) _ x :=
    ((((hasDerivAt_id' _).fun_neg.exp.const_sub 1).const_mul ((-(1 + q)) * u)).exp.const_sub 1).div_const (1 + q)
  rw [hder.deriv]
  field_simp

/-- The saturated precursor coverage at the inlet minus that at the outlet, divided by the outlet coverage, is (q2 − q1)/(1 + q1). -/
theorem relative_difference_of_saturated_coverages (q1 q2 : ℝ) (hq1 : 0 < q1) (hq2 : 0 < q2) :
    (1 / (1 + q1) - 1 / (1 + q2)) * (1 + q2) = (q2 - q1) / (1 + q1) := by
  field_simp
  ring

end PrecursorCoverageOfHafniaWithAmine
